import Mathlib

/-!
# Two identities for the conformal map in Borel–Leroy summation

A divergent series Σ fₖgᵏ, with fₖ ∼ c·k!·(−a)ᵏ·kᵇ and a > 0, is summed through its Borel–Leroy transform B(z), taken to be analytic in the plane cut along z ≤ −1/a. The symbol y = az is the scaled Borel variable. The conformal variable w = (√(1+y) − 1)/(√(1+y) + 1) maps the cut plane onto the unit disc, and y > 0 corresponds to 0 < w < 1.

If a spectral representation is assumed, B is an integral of the kernel 1/(1 + xy) over the spectral variable x, with 0 < x ≤ 1. In terms of w the kernel is (1 − w)²/Δ, where Δ = (1 − w)² + 4xw. Comparing Δ with x(1 + w)² is a step in bounding the remainder of the kernel's expansion in powers of w.
-/

open Real

namespace TwoIdentitiesForTheConformalMap

/-- For y > 0 and w = (√(1+y) − 1)/(√(1+y) + 1), with (1 − w)² ≠ 0, the scaled Borel variable is recovered as y = 4w/(1 − w)². -/
theorem conformal_map_inverse_on_positive_axis (y : ℝ) (hy : 0 < y) (hne : (1 - (√(1 + y) - 1) / (√(1 + y) + 1)) ^ 2 ≠ 0) :
    4 * ((√(1 + y) - 1) / (√(1 + y) + 1)) / (1 - (√(1 + y) - 1) / (√(1 + y) + 1)) ^ 2 = y := by
  grind

/-- For x > 0 and w > 0, the kernel's denominator Δ = (1 − w)² + 4xw satisfies Δ − x(1 + w)² = (1 − x)(1 − w)². -/
theorem kernel_denominator_difference_factorizes (x w : ℝ) (hx : 0 < x) (hw : 0 < w) :
    (1 - w) ^ 2 + 4 * x * w - x * (1 + w) ^ 2 = (1 - x) * (1 - w) ^ 2 := by
  ring

end TwoIdentitiesForTheConformalMap
